import Mathlib

/-!
# Reflection and transmission amplitudes of a chiral plate

Light falls at normal incidence from vacuum on a lossless, nonmagnetic, isotropic, reciprocal chiral plate with mean refractive index nn. Both circular waves in the plate have the same impedance, so the amplitude coefficients of its faces depend on nn alone. For the electric field at the entrance face, the reflection coefficient is r = (1 − nn)/(1 + nn) and the transmission coefficient is t = 2/(1 + nn). For light leaving the plate, the transmission coefficient is t′ = 2nn/(1 + nn).

The total reflected amplitude of the plate contains r and the round-trip phase factor e^(2iφ), where φ is the mean phase of one pass. In the theorem on this amplitude, the positive real numbers rr and w take the places of r and e^(2iφ), which is complex in general.
-/

open Real

namespace ReflectionAndTransmissionAmplitudesOfA

/-- The coefficients of the entrance face satisfy 1 + r = t, the continuity condition for the tangential electric field. -/
theorem electric_field_continuity_at_entrance_face (nn : ℝ) (hnn : 0 < nn) :
    1 + (1 - nn) / (1 + nn) = 2 / (1 + nn) := by
  field_simp
  ring

/-- The coefficients of the entrance face satisfy 1 − r = nn·t, the continuity condition for the tangential magnetic field. -/
theorem magnetic_field_continuity_at_entrance_face (nn : ℝ) (hnn : 0 < nn) :
    1 - (1 - nn) / (1 + nn) = nn * 2 / (1 + nn) := by
  field_simp
  ring

/-- The product of the transmission coefficients into and out of the plate, t·t′, equals 1 − r². -/
theorem transmission_product_eq_one_sub_reflection_sq (nn : ℝ) (hnn : 0 < nn) :
    2 / (1 + nn) * 2 * nn / (1 + nn) = 1 - ((1 - nn) / (1 + nn)) ^ 2 := by
  field_simp
  ring

/-- The direct reflection rr and the summed term for the beams returning from inside the plate combine into the single fraction rr(1 − w)/(1 − rr²w). This is stated for positive real rr and w with a nonzero denominator. -/
theorem reflected_amplitude_closed_form (rr w : ℝ) (hrr : 0 < rr) (hw : 0 < w) (hne : 1 - rr ^ 2 * w ≠ 0) :
    rr - rr * (1 - rr ^ 2) * w / (1 - rr ^ 2 * w) = rr * (1 - w) / (1 - rr ^ 2 * w) := by
  field_simp
  ring

end ReflectionAndTransmissionAmplitudesOfA
